import Mathlib

/-!
# Traction and energy release rate in the neck between adhering hemispherical islands

Identical, just-touching, linear elastic hemispheres of radius Rs and plane-strain modulus Eb = E/(1 − ν²) stand with fixed centres on a rigid, frictionless substrate. Neighbours adhere over a half-disc neck of radius a ≪ Rs. Near it each island is treated as a half-space with parabolic profile, so closing the gap requires a normal surface displacement r²/(2Rs), where r is the distance from the contact point in the boundary plane.

For r < a, the trial tensile traction is t(r) = t₀(1 − r²/a²)^(−1/2) + t₁(1 − r²/a²)^(1/2). Boussinesq's point-force solution gives its displacement as πa·t₀/Eb + πt₁(2a² − r²)/(4a·Eb). The elastic energy of one neck is Eb·a⁵/(5Rs²). These expressions are taken as given. The neck area πa²/2 has derivative πa with respect to a. In the theorems a, r, Rs and Eb are positive.
-/

open Real

namespace TractionAndEnergyReleaseRateIn

/-- With t₀ = Eb·a/(π·Rs) and t₁ = −2Eb·a/(π·Rs), the expression for the displacement inside the neck equals the parabolic gap r²/(2Rs). -/
theorem trial_traction_displacement_equals_parabolic_gap (a r Rs Eb : ℝ) (ha : 0 < a) (hr : 0 < r) (hRs : 0 < Rs) (hEb : 0 < Eb) :
    π * a * (Eb * a / (π * Rs)) / Eb + π * ((-2) * Eb * a / (π * Rs)) * (2 * a ^ 2 - r ^ 2) / (4 * a * Eb) = r ^ 2 / (2 * Rs) := by
  field_simp
  ring

/-- With t₀ = Eb·a/(π·Rs) and t₁ = −2Eb·a/(π·Rs), the numerator t₀·a + t₁(a² − r²)/a of the traction written over the denominator √(a² − r²) equals Eb(2r² − a²)/(π·Rs). -/
theorem neck_traction_numerator (a r Rs Eb : ℝ) (ha : 0 < a) (hr : 0 < r) (hRs : 0 < Rs) (hEb : 0 < Eb) :
    Eb * a / (π * Rs) * a + (-2) * Eb * a / (π * Rs) * (a ^ 2 - r ^ 2) / a = Eb * (2 * r ^ 2 - a ^ 2) / (π * Rs) := by
  field_simp
  ring

/-- The derivative of the elastic energy Eb·a⁵/(5Rs²) with respect to the neck radius a, divided by πa, equals Eb·a³/(π·Rs²). This is the change of elastic energy per unit neck area, the energy release rate. -/
theorem energy_release_rate_from_neck_elastic_energy (a Rs Eb : ℝ) (ha : 0 < a) (hRs : 0 < Rs) (hEb : 0 < Eb) :
    deriv (fun a ↦ Eb * a ^ 5 / (5 * Rs ^ 2)) a / (π * a) = Eb * a ^ 3 / (π * Rs ^ 2) := by
  have hder : HasDerivAt (fun a ↦ Eb * a ^ 5 / (5 * Rs ^ 2)) _ a :=
    (((hasDerivAt_id' _).fun_pow 5).const_mul Eb).div_const (5 * Rs ^ 2)
  rw [hder.deriv]
  field_simp
  ring

end TractionAndEnergyReleaseRateIn
